import Mathlib

/-!
# Mulliken donor–acceptor complex: secular discriminant, charge-transfer band energy and distance dependence of the stabilisation

A Mulliken complex mixes a no-bond state (energy E₀) and a dative state (energy E₁), both real and normalised, with overlap s and Hamiltonian element H₀₁. Let d = E₁ − E₀ and b = H₀₁ − E₀s, so b − ds = H₀₁ − E₁s. With x = E − E₀, the secular equation is (1 − s²)x² − (d − 2bs)x − b² = 0. Its root spacing is the charge-transfer band energy. To second order in b/d and s, this is d + (b² + (b − ds)²)/d, and the charge-transfer stabilisation below E₀ is b²/d.

At separation r, take b ∝ exp(−kr), with decay constant k, and d = g − q/r. Here q = e²/(4πε₀), and g is the donor ionisation energy minus the acceptor electron affinity plus the remaining interactions, assumed constant.
-/

open Real

namespace MullikenDonorAcceptorComplexSecularDiscriminant

/-- The discriminant (d − 2bs)² + 4(1 − s²)b² of the secular equation equals d² + 4b(b − ds). This is stated for positive gap d and overlap s. -/
theorem secular_equation_discriminant (d b s : ℝ) (hd : 0 < d) (hs : 0 < s) :
    (d - 2 * b * s) ^ 2 + 4 * (1 - s ^ 2) * b ^ 2 = d ^ 2 + 4 * b * (b - d * s) := by
  ring

/-- For positive gap d and overlap s, the derivative of the second-order charge-transfer band energy with respect to d, at fixed b and s, is 1 + s² − 2b²/d². -/
theorem second_order_band_energy_deriv_wrt_gap (d b s : ℝ) (hd : 0 < d) (hs : 0 < s) :
    deriv (fun d ↦ d + (b ^ 2 + (b - d * s) ^ 2) / d) d = 1 + s ^ 2 - 2 * b ^ 2 / d ^ 2 := by
  have hder : HasDerivAt (fun d ↦ d + (b ^ 2 + (b - d * s) ^ 2) / d) _ d :=
    (hasDerivAt_id' _).fun_add ((((((hasDerivAt_id' _).mul_const s).const_sub b).fun_pow 2).const_add (b ^ 2)).fun_div (hasDerivAt_id' _) (by positivity))
  rw [hder.deriv]
  field_simp
  ring

/-- The function exp(−2kr)/(g − q/r), which is the second-order stabilisation b²/d up to a constant factor, has logarithmic derivative −2k − q/(r²(g − q/r)) with respect to the separation r. This holds for positive k, r, g and q wherever the gap g − q/r is nonzero. -/
theorem second_order_stabilisation_log_deriv_wrt_separation (k r g q : ℝ) (hk : 0 < k) (hr : 0 < r) (hg : 0 < g) (hq : 0 < q)
    (hne : exp ((-2) * k * r) / (g - q / r) ≠ 0) (hne1 : g - q / r ≠ 0)
    (hne2 : r ^ 2 * (g - q / r) ≠ 0) :
    deriv (fun r ↦ exp ((-2) * k * r) / (g - q / r)) r / (exp ((-2) * k * r) / (g - q / r)) = (-2) * k - q / (r ^ 2 * (g - q / r)) := by
  have hder : HasDerivAt (fun r ↦ exp ((-2) * k * r) / (g - q / r)) _ r :=
    ((hasDerivAt_id' _).const_mul ((-2) * k)).exp.fun_div (((hasDerivAt_const _ q).fun_div (hasDerivAt_id' _) (by positivity)).const_sub g) hne1
  rw [hder.deriv]
  grind

end MullikenDonorAcceptorComplexSecularDiscriminant
